import Mathlib

/-!
# Linearised fluctuations of broken bonds with confined hydrogen

In a transistor under bias-temperature stress, hydrogen-passivated interface bonds break at a constant total rate gs > 0, each releasing one H atom. No hydrogen is free initially, and none enters, escapes or forms H₂, so n broken bonds come with n free H atoms. Each combination of a free atom and a broken bond repassivates at rate cs > 0, giving the total healing rate cs·n². With x the number of broken bonds treated as a continuous variable, the drift is gs − cs·x², which vanishes at x = √(gs/cs). For large gs/cs the drift is linearised about this point, and the restoring rate κ is minus its slope with respect to x. Steps up and down each occur at a rate close to gs, so to leading order the stationary variance of n is gs/κ.
-/

open Real

namespace LinearisedFluctuationsOfBrokenBondsWith

/-- At x = √(gs/cs), where bond breaking and repassivation balance, the derivative of the drift gs − cs·x² with respect to x is −2·cs·√(gs/cs). -/
theorem drift_slope_at_balance_point (gs cs : ℝ) (hgs : 0 < gs) (hcs : 0 < cs) :
    deriv (fun x ↦ gs - cs * x ^ 2) (√(gs / cs)) = (-2) * cs * √(gs / cs) := by
  have hder : HasDerivAt (fun x ↦ gs - cs * x ^ 2) _ (√(gs / cs)) :=
    (((hasDerivAt_id' _).fun_pow 2).const_mul cs).const_sub gs
  rw [hder.deriv]
  ring

/-- The creation rate gs divided by the restoring rate κ = 2·cs·√(gs/cs) equals √(gs/cs)/2. This quotient is the stationary variance of the number of broken bonds in the linearised model. -/
theorem creation_rate_over_restoring_rate_eq_half_sqrt (gs cs : ℝ) (hgs : 0 < gs) (hcs : 0 < cs) :
    gs / (2 * cs * √(gs / cs)) = √(gs / cs) / 2 := by
  grind

end LinearisedFluctuationsOfBrokenBondsWith
